import Mathlib

/-!
# Second-virial corrections to fugacity coefficients and the law of mass action

A gas mixture at temperature T and pressure p has classical translation and spherical pair interactions, kept to second-virial order. Species i has activity zi and number density ni; bij = bji is the second virial coefficient per molecule. Double sums run over ordered pairs. For three species, nt = n1 + n2 + n3, xi = ni/nt, Qn = Σ bij·ni·nj, Bmix = Qn/nt², row1 = Σ xj·b1j and dij = 2bij − bii − bjj.

These relations are taken as given: p/kT = Σ zi − Σ bij·zi·zj; ni = zi·∂(p/kT)/∂zi; the interaction part of the chemical potential per molecule is 2kT·Σ bij·nj; the fugacity coefficient obeys ln φ1 = (2·row1 − Bmix)·p/kT. The Lewis–Randall rule replaces φ1 by its pure-gas value φ1*, with ln φ1* = b11·p/kT. For I₂ ⇌ 2 I in nitrogen, species 1, 2, 3 are I, I₂, N₂.
-/

open Real

namespace SecondVirialCorrectionsToFugacityCoefficients

/-- In a binary mixture, z1 times the derivative of the second-order expression for p/kT with respect to z1, which gives the number density of species 1, equals z1·(1 − 2(b11·z1 + b12·z2)). -/
theorem density_from_activity_derivative_of_pressure (z1 z2 b11 b12 b22 : ℝ) (hz1 : 0 < z1) (hz2 : 0 < z2) :
    z1 * deriv (fun z1 ↦ z1 + z2 - (b11 * z1 ^ 2 + 2 * b12 * z1 * z2 + b22 * z2 ^ 2)) z1 = z1 * (1 - 2 * (b11 * z1 + b12 * z2)) := by
  have hder : HasDerivAt (fun z1 ↦ z1 + z2 - (b11 * z1 ^ 2 + 2 * b12 * z1 * z2 + b22 * z2 ^ 2)) _ z1 :=
    ((hasDerivAt_id' _).add_const z2).fun_sub (((((hasDerivAt_id' _).fun_pow 2).const_mul b11).fun_add (((hasDerivAt_id' _).const_mul (2 * b12)).mul_const z2)).add_const (b22 * z2 ^ 2))
  rw [hder.deriv]
  ring

/-- The derivative of Qn with respect to n1, at fixed n2 and n3, equals 2·nt·row1. This is the expression for the interaction part of the chemical potential of species 1, in units of kT. -/
theorem density_derivative_of_virial_sum (n1 n2 n3 b11 b12 b22 b13 b23 b33 nt row1 : ℝ) (hn1 : 0 < n1) (hn2 : 0 < n2)
    (hn3 : 0 < n3) (ent : nt = n1 + n2 + n3)
    (erow1 : row1 = (b11 * n1 + b12 * n2 + b13 * n3) / nt) :
    deriv (fun n1 ↦ b11 * n1 ^ 2 + b22 * n2 ^ 2 + b33 * n3 ^ 2 + 2 * b12 * n1 * n2 + 2 * b13 * n1 * n3 + 2 * b23 * n2 * n3) n1 = 2 * nt * row1 := by
  subst erow1 ent
  have hder : HasDerivAt (fun n1 ↦ b11 * n1 ^ 2 + b22 * n2 ^ 2 + b33 * n3 ^ 2 + 2 * b12 * n1 * n2 + 2 * b13 * n1 * n3 + 2 * b23 * n2 * n3) _ n1 :=
    (((((((hasDerivAt_id' _).fun_pow 2).const_mul b11).add_const (b22 * n2 ^ 2)).add_const (b33 * n3 ^ 2)).fun_add (((hasDerivAt_id' _).const_mul (2 * b12)).mul_const n2)).fun_add (((hasDerivAt_id' _).const_mul (2 * b13)).mul_const n3)).add_const (2 * b23 * n2 * n3)
  rw [hder.deriv]
  field_simp
  ring

/-- The derivative of Qn/nt with respect to n1, at fixed n2 and n3, equals 2·row1 − Bmix, the factor multiplying p/kT in ln φ1. -/
theorem fugacity_virial_factor_as_derivative (n1 n2 n3 b11 b12 b22 b13 b23 b33 Qn nt Bmix row1 : ℝ) (hn1 : 0 < n1) (hn2 : 0 < n2)
    (hn3 : 0 < n3)
    (eQn : Qn = b11 * n1 ^ 2 + b22 * n2 ^ 2 + b33 * n3 ^ 2 + 2 * b12 * n1 * n2 + 2 * b13 * n1 * n3 + 2 * b23 * n2 * n3)
    (ent : nt = n1 + n2 + n3) (eBmix : Bmix = Qn / nt ^ 2)
    (erow1 : row1 = (b11 * n1 + b12 * n2 + b13 * n3) / nt) :
    deriv (fun n1 ↦ (b11 * n1 ^ 2 + b22 * n2 ^ 2 + b33 * n3 ^ 2 + 2 * b12 * n1 * n2 + 2 * b13 * n1 * n3 + 2 * b23 * n2 * n3) / (n1 + n2 + n3)) n1 = 2 * row1 - Bmix := by
  subst erow1 eBmix ent eQn
  have hder : HasDerivAt (fun n1 ↦ (b11 * n1 ^ 2 + b22 * n2 ^ 2 + b33 * n3 ^ 2 + 2 * b12 * n1 * n2 + 2 * b13 * n1 * n3 + 2 * b23 * n2 * n3) / (n1 + n2 + n3)) _ n1 :=
    ((((((((hasDerivAt_id' _).fun_pow 2).const_mul b11).add_const (b22 * n2 ^ 2)).add_const (b33 * n3 ^ 2)).fun_add (((hasDerivAt_id' _).const_mul (2 * b12)).mul_const n2)).fun_add (((hasDerivAt_id' _).const_mul (2 * b13)).mul_const n3)).add_const (2 * b23 * n2 * n3)).fun_div (((hasDerivAt_id' _).add_const n2).add_const n3) (by positivity)
  rw [hder.deriv]
  field_simp
  ring

/-- The derivative of Qn/nt with respect to n1, minus the pure-gas value b11, equals (x2·d12 + x3·d13) − (x1·x2·d12 + x1·x3·d13 + x2·x3·d23). This is the factor multiplying p/kT in ln(φ1/φ1*). -/
theorem lewis_randall_deviation_in_ternary_mixture (n1 n2 n3 b11 b12 b22 b13 b23 b33 d12 d13 d23 nt : ℝ) (hn1 : 0 < n1) (hn2 : 0 < n2)
    (hn3 : 0 < n3) (ed12 : d12 = 2 * b12 - b11 - b22) (ed13 : d13 = 2 * b13 - b11 - b33)
    (ed23 : d23 = 2 * b23 - b22 - b33) (ent : nt = n1 + n2 + n3) :
    deriv (fun n1 ↦ (b11 * n1 ^ 2 + b22 * n2 ^ 2 + b33 * n3 ^ 2 + 2 * b12 * n1 * n2 + 2 * b13 * n1 * n3 + 2 * b23 * n2 * n3) / (n1 + n2 + n3)) n1 - b11 = (n2 * d12 + n3 * d13) / nt - (n1 * n2 * d12 + n1 * n3 * d13 + n2 * n3 * d23) / nt ^ 2 := by
  subst ent ed23 ed13 ed12
  have hder : HasDerivAt (fun n1 ↦ (b11 * n1 ^ 2 + b22 * n2 ^ 2 + b33 * n3 ^ 2 + 2 * b12 * n1 * n2 + 2 * b13 * n1 * n3 + 2 * b23 * n2 * n3) / (n1 + n2 + n3)) _ n1 :=
    ((((((((hasDerivAt_id' _).fun_pow 2).const_mul b11).add_const (b22 * n2 ^ 2)).add_const (b33 * n3 ^ 2)).fun_add (((hasDerivAt_id' _).const_mul (2 * b12)).mul_const n2)).fun_add (((hasDerivAt_id' _).const_mul (2 * b13)).mul_const n3)).add_const (2 * b23 * n2 * n3)).fun_div (((hasDerivAt_id' _).add_const n2).add_const n3) (by positivity)
  rw [hder.deriv]
  field_simp
  ring

/-- For a trace of species 1 in pure species 3, that is at n1 = n2 = 0, the derivative of Qn/nt with respect to n1, minus b11, equals d13. -/
theorem lewis_randall_deviation_in_trace_limit (n3 b11 b12 b22 b13 b23 b33 d13 : ℝ) (hn3 : 0 < n3) (hne : 0 + 0 + n3 ≠ 0)
    (ed13 : d13 = 2 * b13 - b11 - b33) :
    deriv (fun n1 ↦ (b11 * n1 ^ 2 + b22 * 0 ^ 2 + b33 * n3 ^ 2 + 2 * b12 * n1 * 0 + 2 * b13 * n1 * n3 + 2 * b23 * 0 * n3) / (n1 + 0 + n3)) 0 - b11 = d13 := by
  subst ed13
  have hder : HasDerivAt (fun n1 ↦ (b11 * n1 ^ 2 + b22 * 0 ^ 2 + b33 * n3 ^ 2 + 2 * b12 * n1 * 0 + 2 * b13 * n1 * n3 + 2 * b23 * 0 * n3) / (n1 + 0 + n3)) _ 0 :=
    ((((((((hasDerivAt_id' _).fun_pow 2).const_mul b11).add_const (b22 * 0 ^ 2)).add_const (b33 * n3 ^ 2)).fun_add (((hasDerivAt_id' _).const_mul (2 * b12)).mul_const 0)).fun_add (((hasDerivAt_id' _).const_mul (2 * b13)).mul_const n3)).add_const (2 * b23 * 0 * n3)).fun_div (((hasDerivAt_id' _).add_const 0).add_const n3) (by positivity)
  rw [hder.deriv]
  field_simp
  ring

/-- At n1 = n2 = 0, the combination 2·∂Qn/∂n1 − ∂Qn/∂n2 equals 2(2·b13 − b23)·n3. For traces of iodine in nitrogen, this is the interaction part of the chemical potential of two I atoms minus that of one I₂ molecule, in units of kT. -/
theorem dissociation_interaction_term_in_inert_solvent (n3 b11 b12 b22 b13 b23 b33 : ℝ) (hn3 : 0 < n3) :
    2 * deriv (fun n1 ↦ b11 * n1 ^ 2 + b22 * 0 ^ 2 + b33 * n3 ^ 2 + 2 * b12 * n1 * 0 + 2 * b13 * n1 * n3 + 2 * b23 * 0 * n3) 0 - deriv (fun n2 ↦ b11 * 0 ^ 2 + b22 * n2 ^ 2 + b33 * n3 ^ 2 + 2 * b12 * 0 * n2 + 2 * b13 * 0 * n3 + 2 * b23 * n2 * n3) 0 = 2 * (2 * b13 - b23) * n3 := by
  have hder1 : HasDerivAt (fun n1 ↦ b11 * n1 ^ 2 + b22 * 0 ^ 2 + b33 * n3 ^ 2 + 2 * b12 * n1 * 0 + 2 * b13 * n1 * n3 + 2 * b23 * 0 * n3) _ 0 :=
    (((((((hasDerivAt_id' _).fun_pow 2).const_mul b11).add_const (b22 * 0 ^ 2)).add_const (b33 * n3 ^ 2)).fun_add (((hasDerivAt_id' _).const_mul (2 * b12)).mul_const 0)).fun_add (((hasDerivAt_id' _).const_mul (2 * b13)).mul_const n3)).add_const (2 * b23 * 0 * n3)
  have hder2 : HasDerivAt (fun n2 ↦ b11 * 0 ^ 2 + b22 * n2 ^ 2 + b33 * n3 ^ 2 + 2 * b12 * 0 * n2 + 2 * b13 * 0 * n3 + 2 * b23 * n2 * n3) _ 0 :=
    (((((((hasDerivAt_id' _).fun_pow 2).const_mul b22).const_add (b11 * 0 ^ 2)).add_const (b33 * n3 ^ 2)).fun_add ((hasDerivAt_id' _).const_mul (2 * b12 * 0))).add_const (2 * b13 * 0 * n3)).fun_add (((hasDerivAt_id' _).const_mul (2 * b23)).mul_const n3)
  rw [hder1.deriv, hder2.deriv]
  ring

end SecondVirialCorrectionsToFugacityCoefficients
